import Mathlib

/-!
# Pupil threshold for the first diffraction orders of a grating under ring illumination

A thin grating mask of pitch p is imaged with scalar waves of vacuum wavelength λ through an aberration-free lens of numerical aperture NA. The source consists of mutually incoherent points on a circle of radius s < 1, in units of the pupil radius. In these units the diffraction orders are spaced by q = λ/(p·NA). The source point at azimuth φ sends order m to the pupil position (s cos φ + m q, s sin φ). Order ∓1 therefore passes the pupil when ±cos φ > u, with the threshold u = (s² + q² − 1)/(2sq).

The cutoff pitch corresponds to q = 1 + s, and d = 1 + s − q measures the distance from cutoff. The rescaled order spacing w is defined by q = 1 + s·w. The theorems are algebra and calculus identities for u.
-/

open Real

namespace PupilThresholdForTheFirstDiffraction

/-- For positive ring radius s and order spacing q, the derivative of the threshold u with respect to q at fixed s is (q² + 1 − s²)/(2sq²). -/
theorem threshold_deriv_wrt_order_spacing (s q : ℝ) (hs : 0 < s) (hq : 0 < q) :
    deriv (fun q ↦ (s ^ 2 + q ^ 2 - 1) / (2 * s * q)) q = (q ^ 2 + 1 - s ^ 2) / (2 * s * q ^ 2) := by
  have hder : HasDerivAt (fun q ↦ (s ^ 2 + q ^ 2 - 1) / (2 * s * q)) _ q :=
    ((((hasDerivAt_id' _).fun_pow 2).const_add (s ^ 2)).sub_const 1).fun_div ((hasDerivAt_id' _).const_mul (2 * s)) (by positivity)
  rw [hder.deriv]
  field_simp
  ring

/-- For positive ring radius s, the threshold u equals 1 at the cutoff q = 1 + s. -/
theorem threshold_eq_one_at_cutoff (s : ℝ) (hs : 0 < s) :
    (s ^ 2 + (1 + s) ^ 2 - 1) / (2 * s * (1 + s)) = 1 := by
  field_simp
  ring

/-- For positive ring radius s and distance d > 0 from cutoff, with q = 1 + s − d nonzero, the threshold satisfies 1 − u = d(2 − d)/(2sq). -/
theorem one_sub_threshold_in_terms_of_cutoff_distance (s d : ℝ) (hs : 0 < s) (hd : 0 < d) (hne : 2 * s * (1 + s - d) ≠ 0) :
    1 - (s ^ 2 + (1 + s - d) ^ 2 - 1) / (2 * s * (1 + s - d)) = d * (2 - d) / (2 * s * (1 + s - d)) := by
  grind

/-- At twice the cutoff pitch, where q = (1 + s)/2, the threshold u equals (5s − 3)/(4s) for positive ring radius s. -/
theorem threshold_at_twice_cutoff_pitch (s : ℝ) (hs : 0 < s) :
    (s ^ 2 + ((1 + s) / 2) ^ 2 - 1) / (2 * s * ((1 + s) / 2)) = (5 * s - 3) / (4 * s) := by
  field_simp
  ring

/-- For order spacing q = 1 + s·w with s and w positive, the threshold u equals (2w + s(1 + w²))/(2(1 + s·w)). -/
theorem threshold_in_terms_of_rescaled_spacing (s w : ℝ) (hs : 0 < s) (hw : 0 < w) :
    (s ^ 2 + (1 + s * w) ^ 2 - 1) / (2 * s * (1 + s * w)) = (2 * w + s * (1 + w ^ 2)) / (2 * (1 + s * w)) := by
  field_simp
  ring

end PupilThresholdForTheFirstDiffraction
